import Mathlib

/-!
# ACPF correlation energy of non-interacting electron pairs

Each of several non-interacting electron pairs has one double excitation, with excitation energy 2D and coupling k to a closed-shell reference. The exact pair correlation energy is e = D − √(D² + k²). In the averaged coupled-pair functional (ACPF), g = 2/n for n correlated electrons, and the total correlation energy E is the sum of the pair contributions −k²/(2D − gE). For nn identical pairs, g = 1/nn and the negative solution is E = [D − √(D² + g·nn·k²)]/g.

For one pair among possibly unlike pairs, v = 2D − e is the exact energy denominator, so e = −k²/v. The doubles norm of the exact pair function with reference coefficient 1 is k²/v². The difference between the exact and ACPF energy shifts is w = e − gE, so the ACPF denominator is v + w. These relations are taken as premises.
-/

open Real

namespace AcpfCorrelationEnergyOfNonInteracting

/-- For positive D, k and nn, the ACPF energy expression for nn identical pairs with g = 1/nn equals nn times the exact pair energy D − √(D² + k²). -/
theorem acpf_energy_of_identical_pairs_eq_sum_of_exact_pair_energies (D k nn : ℝ) (hD : 0 < D) (hk : 0 < k) (hnn : 0 < nn) :
    (D - √(D ^ 2 + 1 / nn * nn * k ^ 2)) / (1 / nn) = nn * (D - √(D ^ 2 + k ^ 2)) := by
  field_simp

/-- For positive k, v and w, raising the energy denominator from v to v + w changes the pair contribution −k²/v by the doubles norm k²/v² times w/(1 + w/v). -/
theorem pair_contribution_change_under_denominator_shift (k v w : ℝ) (hk : 0 < k) (hv : 0 < v) (hw : 0 < w) :
    (-k ^ 2) / (v + w) + k ^ 2 / v = k ^ 2 / v ^ 2 * w / (1 + w / v) := by
  field_simp
  ring

end AcpfCorrelationEnergyOfNonInteracting
